import Mathlib

/-!
# Spin decomposition of the energy of a displaced Fermi surface

Consider an isotropic, unpolarised Fermi liquid at zero temperature, with spin labels σ = ±1 and quasiparticle Fermi velocity vF*. In each direction, the Fermi momentum of spin σ is shifted by a small δpσ, corresponding to the energy uσ = vF* δpσ. To second order, the change of E − μN has a kinetic part involving Σσ uσ² and an interaction part involving Σσσ′ fσσ′ uσ(n) uσ′(n′), averaged over directions n and n′.

In the theorems, up and um are u₊ and u₋ in direction n, and wp and wm are u₊ and u₋ in direction n′. The spin-symmetric and spin-antisymmetric displacements are (u₊ + u₋)/2 and (u₊ − u₋)/2. The symbols fs and fa are the spin-symmetric and spin-antisymmetric parts of Landau's interaction function for these two directions, fσσ′ = fs + σσ′ fa. All six variables are real.
-/

open Real

namespace SpinDecompositionOfTheEnergyOf

/-- In a given direction, the sum of the squared displacements of the two spins equals twice the square of the spin-symmetric displacement plus twice the square of the spin-antisymmetric displacement. -/
theorem kinetic_spin_sum_splits_into_symmetric_and_antisymmetric_parts (up um : ℝ) :
    up ^ 2 + um ^ 2 = 2 * ((up + um) / 2) ^ 2 + 2 * ((up - um) / 2) ^ 2 := by
  ring

/-- For two directions, the spin sum of the products of displacements, weighted by fs + fa for parallel spins and fs − fa for antiparallel spins, equals four times the sum of two terms: fs times the product of the spin-symmetric displacements, and fa times the product of the spin-antisymmetric displacements. -/
theorem interaction_spin_sum_splits_into_symmetric_and_antisymmetric_parts (up um wp wm fs fa : ℝ) :
    (fs + fa) * (up * wp + um * wm) + (fs - fa) * (up * wm + um * wp) = 4 * (fs * (up + um) / 2 * (wp + wm) / 2 + fa * (up - um) / 2 * (wp - wm) / 2) := by
  ring

end SpinDecompositionOfTheEnergyOf
